import Mathlib

/-!
# Contrast and number-average molar mass of a chain-scission resist

Irradiation cuts the linear chains of a polymer film, conserving mass and forming no new links. The scissions per unit mass are sg = Gs·D, with constant yield Gs and dose D. The number-average molar mass falls from its initial value L to Mn = 1/(1/L + sg), and x = sg·L is the mean number of scissions per original chain. The dissolution rate R is assumed proportional to Mn^(−a), with constant exponent a > 0, so the contrast d ln R/d ln D is a·x/(1 + x).

For random, independent cuts, let n(y) be the distribution of chain molar masses y, and T(M) the integral of (y − M)·n(y) over y above the molar mass M. Then T(M) = T₀(M)·exp(−sg·M), with T₀ its unexposed form, and 1/Mn = −d ln T/dM at M = 0.
-/

open Real

namespace ContrastAndNumberAverageMolarMass

/-- For x > 0 and a > 0, the derivative of the contrast a·x/(1 + x) with respect to the number x of scissions per original chain is a/(1 + x)². -/
theorem contrast_deriv_wrt_scissions_per_chain (x a : ℝ) (hx : 0 < x) (ha : 0 < a) :
    deriv (fun x ↦ a * x / (1 + x)) x = a / (1 + x) ^ 2 := by
  have hder : HasDerivAt (fun x ↦ a * x / (1 + x)) _ x :=
    ((hasDerivAt_id' _).const_mul a).fun_div ((hasDerivAt_id' _).const_add 1) (by positivity)
  rw [hder.deriv]
  ring

/-- For the particular initial transform T₀(M) = (M + 2)·exp(−M), with M and sg in reduced units and sg > 0, minus the derivative of ln(T₀(M)·exp(−sg·M)) with respect to M at M = 0 is 1/2 + sg. This is the value of 1/Mn = 1/L + sg for L = 2. -/
theorem neg_log_slope_of_example_transform_at_zero (sg : ℝ) (hsg : 0 < sg) :
    -deriv (fun M ↦ log ((M + 2) * exp (-M) * exp ((-sg) * M))) 0 = 1 / 2 + sg := by
  have hder : HasDerivAt (fun M ↦ log ((M + 2) * exp (-M) * exp ((-sg) * M))) _ 0 :=
    ((((hasDerivAt_id' _).add_const 2).fun_mul (hasDerivAt_id' _).fun_neg.exp).fun_mul ((hasDerivAt_id' _).const_mul (-sg)).exp).log (by positivity)
  rw [hder.deriv]
  field_simp
  ring

/-- For sg > 0 and L > 0, the derivative of the number-average molar mass Mn = 1/(1/L + sg) with respect to the scissions per unit mass sg is −Mn². -/
theorem number_average_deriv_eq_neg_square (sg L : ℝ) (hsg : 0 < sg) (hL : 0 < L) :
    deriv (fun sg ↦ 1 / (1 / L + sg)) sg = -(1 / (1 / L + sg)) ^ 2 := by
  have hder : HasDerivAt (fun sg ↦ 1 / (1 / L + sg)) _ sg :=
    (hasDerivAt_const _ 1).fun_div ((hasDerivAt_id' _).const_add (1 / L)) (by positivity)
  rw [hder.deriv]
  field_simp
  ring

end ContrastAndNumberAverageMolarMass
